import Mathlib

/-!
# Cold-side energy influx and ionisation loss in a laser-driven planar corona

A laser-heated planar target feeds an isothermal, self-similar ideal-gas corona through a steady conduction zone. Plasma crosses the critical surface, where its mass density is rc, at the isothermal sound speed s, so the mass flux is rc·s.

Cold material of mass density r0 and zero internal energy enters with speed u0. Mass and momentum conservation give u0 = rc·s/r0 and the cold pressure p₀ = 2·rc·s² − r0·u0². The energy flux it brings is influx = rc·s·(p₀/r0 + u0²/2). These relations are taken as premises.

Without ionisation, the flow takes up the power 4·rc·s³ per unit area, which is taken as given. The symbol w is the ionisation and excitation energy per unit mass (energy per ion divided by mass per ion), which adds the loss w·rc·s. The quantities s, rc, r0 and w are positive.
-/

open Real

namespace ColdSideEnergyInfluxAndIonisation

/-- The energy flux that the cold material brings in as pressure work and kinetic energy equals rc·s³·(2r − r²/2), where r = rc/r0 is the ratio of the critical density to the cold target density. -/
theorem cold_side_energy_influx_in_terms_of_density_ratio (s rc r0 u0 influx : ℝ) (hs : 0 < s) (hrc : 0 < rc) (hr0 : 0 < r0)
    (eu0 : u0 = rc * s / r0)
    (einflux : influx = rc * s * ((2 * rc * s ^ 2 - r0 * u0 ^ 2) / r0 + u0 ^ 2 / 2)) :
    influx = rc * s ^ 3 * (2 * rc / r0 - (rc / r0) ^ 2 / 2) := by
  subst einflux eu0
  field_simp
  ring

/-- Adding the ionisation and excitation loss w·rc·s to the flow loss 4·rc·s³ multiplies the flow loss by the factor 1 + w/(4s²). -/
theorem ionisation_energy_factor_on_flow_loss (s rc w : ℝ) (hs : 0 < s) (hrc : 0 < rc) (hw : 0 < w) :
    (4 * rc * s ^ 3 + w * rc * s) / (4 * rc * s ^ 3) = 1 + w / (4 * s ^ 2) := by
  field_simp

end ColdSideEnergyInfluxAndIonisation
